import Mathlib

/-!
# Splitting the polarisation and the plasmon pole of the screened interaction

Consider electrons in a metal at zero temperature, with ħ = 1. The proper density vertex obeys Γ = 1 + JKΓ, and the polarisation is P = KΓ, where K is the propagator pair GG and J the irreducible interaction. Here these quantities are real numbers rather than integral kernels, so Γ = 1/(1 − JK). Kp is the full pair K, and K0 is its limit for wave vector q → 0 first and frequency → 0 second.

The screened interaction is W = vq/(1 − vq·P), where vq is the bare Coulomb interaction at wave vector q. The symbol e is the frequency (not the charge). The polarisation is taken proportional to 1/e², so that vq·P = oq²/e², where oq is the plasma frequency at q.
-/

open Real

namespace SplittingThePolarisationAndThePlasmon

/-- For positive Kp, K0 and J and nonzero denominators, the polarisations Kp/(1 − J·Kp) and K0/(1 − J·K0) differ by the pair difference Kp − K0 multiplied by the two vertices 1/(1 − J·K0) and 1/(1 − J·Kp). -/
theorem polarisation_difference_eq_pair_difference_times_vertices (Kp K0 J : ℝ) (hKp : 0 < Kp) (hK0 : 0 < K0) (hJ : 0 < J) (hne : 1 - J * Kp ≠ 0)
    (hne1 : 1 - J * K0 ≠ 0) (hne2 : (1 - J * K0) * (1 - J * Kp) ≠ 0) :
    Kp / (1 - J * Kp) - K0 / (1 - J * K0) = (Kp - K0) / ((1 - J * K0) * (1 - J * Kp)) := by
  grind

/-- For positive vq and oq and a frequency e other than 0 and ±oq, the screened interaction vq/(1 − oq²/e²) equals the bare interaction vq plus the plasmon pole term 1/(e − oq) − 1/(e + oq) multiplied by the squared coupling vq·oq/2. -/
theorem screened_interaction_eq_bare_plus_plasmon_poles (vq oq e : ℝ) (hvq : 0 < vq) (hoq : 0 < oq) (hne : 1 - oq ^ 2 / e ^ 2 ≠ 0)
    (hne1 : e ^ 2 ≠ 0) (hne2 : e - oq ≠ 0) (hne3 : e + oq ≠ 0) :
    vq / (1 - oq ^ 2 / e ^ 2) = vq + vq * oq / 2 * (1 / (e - oq) - 1 / (e + oq)) := by
  grind

end SplittingThePolarisationAndThePlasmon
